import Mathlib

/-!
# Moisture-limited pit growth in GaN with a finite surface reaction rate

Water diffuses in one dimension, with constant diffusivity D, through an initially dry SiO₂ film of fixed thickness L whose outer face is held at constant water concentration. The GaN beneath consumes it with first-order rate constant k, forming a pit. The symbol t is the exposure time, tau = L²/(6D) is the incubation time for a perfect sink (k → ∞), and e = D/(kL) is dimensionless.

The late-time laws for the pit area are taken as premises. With K the perfect-sink growth rate of the area, the area divided by K is t − tau for a perfect sink, and law = t/(1 + e) − tau·(1 + 3e)/(1 + e)² for finite k. Replacing L by L + D/k = L(1 + e) in the perfect-sink law gives instead (t − tau·(1 + e)²)/(1 + e). In the last theorem, t is the perfect-sink exposure time.
-/

open Real

namespace MoistureLimitedPitGrowthInGan

/-- For the perfect-sink law with the film thickened from L to L(1 + e), the derivative of the pit area divided by K with respect to e, at e = 0 and fixed t and tau, is −(t + tau). -/
theorem thickened_film_area_first_order_coefficient (t tau : ℝ) (ht : 0 < t) (htau : 0 < tau) :
    deriv (fun e ↦ (t - tau * (1 + e) ^ 2) / (1 + e)) 0 = -(t + tau) := by
  have hder : HasDerivAt (fun e ↦ (t - tau * (1 + e) ^ 2) / (1 + e)) _ 0 :=
    (((((hasDerivAt_id' _).const_add 1).fun_pow 2).const_mul tau).const_sub t).fun_div ((hasDerivAt_id' _).const_add 1) (by positivity)
  rw [hder.deriv]
  ring

/-- The finite-rate late-time pit area divided by K, minus its first-order form t − tau − e·(t + tau), equals e²·t/(1 + e) + (3e² + e³)·tau/(1 + e)². -/
theorem finite_rate_area_remainder_beyond_first_order (e t tau law : ℝ) (he : 0 < e) (ht : 0 < t) (htau : 0 < tau)
    (elaw : law = t / (1 + e) - tau * (1 + 3 * e) / (1 + e) ^ 2) :
    law - (t - tau - e * (t + tau)) = e ^ 2 * t / (1 + e) + (3 * e ^ 2 + e ^ 3) * tau / (1 + e) ^ 2 := by
  subst elaw
  field_simp
  ring

/-- At the time t + e·(t − tau) + 2e·tau/(1 + e), the finite-rate late-time law gives the same pit area as the perfect-sink law gives at time t. -/
theorem finite_rate_law_reaches_perfect_sink_area_after_delay (e t tau : ℝ) (he : 0 < e) (ht : 0 < t) (htau : 0 < tau) :
    (t + e * (t - tau) + 2 * e * tau / (1 + e)) / (1 + e) - tau * (1 + 3 * e) / (1 + e) ^ 2 = t - tau := by
  field_simp
  ring

end MoistureLimitedPitGrowthInGan
